import Mathlib

/-!
# Charge and voltage of an anti-series varactor pair

Two varactors, 1 and 2, are joined at their cathodes, and this centre node keeps its charge. Conduction current and series resistance are zero. Each differential capacitance is proportional to area times u⁻ⁿ, where u > 0 is the reverse voltage plus a constant common to both diodes. At rest u = U in both.

The area imbalance is d = (A₂ − A₁)/(A₂ + A₁), with areas A₁ and A₂. The scaled voltage w is the anode potential of diode 2 minus that of diode 1, divided by U. The scaled charge y is the charge that has entered at the anode of diode 2, divided by C₀U, where C₀ is the series capacitance at rest. About rest, b2 and b3 are the coefficients of y² and y³ in w(y), and k3 is the coefficient of w³ in y(w).
-/

open Real

namespace ChargeAndVoltageOfAnAnti

/-- For positive n and d, the given expressions for the voltage coefficients b2 and b3 and the charge coefficient k3 satisfy 2·b2² − b3 = k3. -/
theorem cubic_charge_coefficient_from_voltage_coefficients (n d b2 b3 k3 : ℝ) (hn : 0 < n) (hd : 0 < d) (eb2 : b2 = n * d / 2)
    (eb3 : b3 = n * (2 * n - 1) * (1 + 3 * d ^ 2) / 24)
    (ek3 : k3 = n * (3 * (2 * n + 1) * d ^ 2 - (2 * n - 1)) / 24) :
    2 * b2 ^ 2 - b3 = k3 := by
  subst ek3 eb3 eb2
  ring

/-- For equal areas, n = 1/2 and 0 < y < 4, the scaled voltage w, written as the difference of the two diodes' values of u/U, (1 + y/4)² and (1 − y/4)², equals the scaled charge y. -/
theorem scaled_voltage_eq_scaled_charge_for_exponent_half (y : ℝ) (hy : 0 < y) :
    (1 + y / 4) ^ 2 - (1 - y / 4) ^ 2 = y := by
  ring

end ChargeAndVoltageOfAnAnti
